import Mathlib

/-!
# Reactant profile and bottom depletion in a cylindrical hole

A gas enters a cylindrical hole of diameter d and depth L by quasi-steady Knudsen diffusion, with coefficient D = v̄d/3 (v̄ is the mean molecular speed). The sidewall captures a fraction b ≪ 1 of the incident flux nv̄/4, and the density n is held at n₀ at the mouth. Along the depth x, the balance is D·d²n/dx² = (bv̄/d)·n.

In the theorems, z = x/L is the fractional depth (0 at the mouth, 1 at the floor) and th = (L/d)·√(3b) is the Thiele modulus. If the floor captures nothing, the profile is n/n₀ = cosh(th·(1 − z))/cosh(th), and the fractional depletion at the bottom is Δ = 1 − 1/cosh(th). If the floor also captures with probability b, then n/n₀ = [cosh(th·(1 − z)) + ep·sinh(th·(1 − z))]/[cosh(th) + ep·sinh(th)], where ep = (d/4)·th/L. These profiles are taken as given.
-/

open Real

namespace ReactantProfileAndBottomDepletionIn

/-- For th > 0, the profile n/n₀ for a floor that captures nothing equals 1 at the mouth, z = 0. -/
theorem inert_floor_profile_eq_one_at_mouth (th : ℝ) (hth : 0 < th) :
    cosh (th * (1 - 0)) / cosh th = 1 := by
  field_simp
  ring

/-- For th > 0, the profile n/n₀ for a floor that captures nothing has zero derivative with respect to z at the floor, z = 1. -/
theorem inert_floor_profile_slope_zero_at_floor (th : ℝ) (hth : 0 < th) :
    deriv (fun z ↦ cosh (th * (1 - z)) / cosh th) 1 = 0 := by
  have hder : HasDerivAt (fun z ↦ cosh (th * (1 - z)) / cosh th) _ 1 :=
    (((hasDerivAt_id' _).const_sub 1).const_mul th).cosh.div_const (cosh th)
  rw [hder.deriv]
  norm_num

/-- For th > 0 and nonzero bottom depletion Δ = 1 − 1/cosh(th), the logarithmic sensitivity th·(dΔ/dth)/Δ equals th·tanh(th)/(cosh(th) − 1). -/
theorem depletion_log_sensitivity_to_thiele_modulus (th : ℝ) (hth : 0 < th) (hne : 1 - 1 / cosh th ≠ 0) (hne1 : cosh th - 1 ≠ 0) :
    th * deriv (fun th ↦ 1 - 1 / cosh th) th / (1 - 1 / cosh th) = th * tanh th / (cosh th - 1) := by
  have hder : HasDerivAt (fun th ↦ 1 - 1 / cosh th) _ th :=
    ((hasDerivAt_const _ 1).fun_div (hasDerivAt_id' _).cosh (by positivity)).const_sub 1
  rw [hder.deriv]
  simp only [Real.sinh_eq, Real.cosh_eq, Real.tanh_eq_sinh_div_cosh]
  field_simp
  ring

/-- For th > 0 and ep > 0, the profile n/n₀ for a floor that captures molecules equals 1 at the mouth, z = 0. -/
theorem consuming_floor_profile_eq_one_at_mouth (th ep : ℝ) (hth : 0 < th) (hep : 0 < ep) :
    (cosh (th * (1 - 0)) + ep * sinh (th * (1 - 0))) / (cosh th + ep * sinh th) = 1 := by
  field_simp
  ring

end ReactantProfileAndBottomDepletionIn
